import Mathlib

/-!
# SRAM cell lifetime: data inversion, ageing exponent and burn-in

An SRAM cell storing 1 for a time fraction p (its duty) stresses pull-up 1 for fraction p and pull-up 0 for 1−p. At operating supply, stress time s shifts a threshold by Δ = Δᵣ(s/tᵣ)ⁿ, without recovery; Δ^(1/n) adds over successive stresses. The cell fails when k times the larger shift reaches the initial margin M₀. Static data last τ = tᵣ·exp(La/n), where La = ln(M₀/(kΔᵣ)).

In the inversion theorem, ps is p and bs the fraction of time data are stored inverted, independently of value. In the exponent theorems, ns is n and x is 1−n, with reference shift Δᵣ and time tᵣ fixed. In the burn-in theorems, ps is the burn-in duty, and bs or x the dose: burn-in time divided by static life at burn-in supply. Both pull-ups then fail together at operating duty p* = (1−bs·ps)/(2−bs).
-/

open Real

namespace SramCellLifetimeDataInversionAgeing

/-- Storing the data inverted for a fraction bs of the time gives the duty ps(1−bs) + (1−ps)bs. Its signed imbalance, twice the duty minus 1, is the original imbalance 2ps−1 multiplied by 1−2bs. -/
theorem inversion_scales_duty_imbalance (bs ps : ℝ) (hbs : 0 < bs) (hps : 0 < ps) :
    2 * (ps * (1 - bs) + (1 - ps) * bs) - 1 = (2 * ps - 1) * (1 - 2 * bs) := by
  ring

/-- For La > 0, the static life in units of tᵣ, exp(La/(1−x)), has derivative La·exp(La) with respect to x = 1−n at x = 0, where ageing is linear in time. -/
theorem static_life_slope_at_exponent_one (La : ℝ) (hLa : 0 < La) :
    deriv (fun x ↦ exp (La / (1 - x))) 0 = La * exp La := by
  have hder : HasDerivAt (fun x ↦ exp (La / (1 - x))) _ 0 :=
    ((hasDerivAt_const _ La).fun_div ((hasDerivAt_id' _).const_sub 1) (by positivity)).exp
  rw [hder.deriv]
  ring

/-- For positive La and ns, the logarithmic sensitivity of the static life to the ageing exponent, (ns/τ)·dτ/dns, equals −La/ns. -/
theorem static_life_log_sensitivity_to_exponent (ns La : ℝ) (hns : 0 < ns) (hLa : 0 < La) :
    ns * deriv (fun ns ↦ exp (La / ns)) ns / exp (La / ns) = (-La) / ns := by
  have hder : HasDerivAt (fun ns ↦ exp (La / ns)) _ ns :=
    ((hasDerivAt_const _ La).fun_div (hasDerivAt_id' _) (by positivity)).exp
  rw [hder.deriv]
  field_simp
  ring

/-- At the operating duty p* = (1−bs·ps)/(2−bs), the remaining life of pull-up 0 after burn-in, (1−bs(1−ps))/(1−p*) in units of τ, equals 2−bs, provided bs ≠ 2 and p* ≠ 1. -/
theorem pull_up_zero_life_after_burn_in_at_joint_failure_duty (bs ps : ℝ) (hbs : 0 < bs) (hps : 0 < ps) (hne : 1 - (1 - bs * ps) / (2 - bs) ≠ 0)
    (hne1 : 2 - bs ≠ 0) :
    (1 - bs * (1 - ps)) / (1 - (1 - bs * ps) / (2 - bs)) = 2 - bs := by
  grind

/-- The operating duty at which both pull-ups fail together, (1−x·ps)/(2−x), has derivative −(2ps−1)/4 with respect to the burn-in dose x at x = 0. -/
theorem joint_failure_duty_slope_at_zero_burn_in_dose (ps : ℝ) (hps : 0 < ps) :
    deriv (fun x ↦ (1 - x * ps) / (2 - x)) 0 = (-(2 * ps - 1)) / 4 := by
  have hder : HasDerivAt (fun x ↦ (1 - x * ps) / (2 - x)) _ 0 :=
    (((hasDerivAt_id' _).mul_const ps).const_sub 1).fun_div ((hasDerivAt_id' _).const_sub 2) (by positivity)
  rw [hder.deriv]
  ring

end SramCellLifetimeDataInversionAgeing
